import Mathlib

/-!
# Current transfer between a metal and a degenerate two-dimensional electron layer

A metal covers a degenerate two-dimensional electron layer over 0 < x < Ls. The sheet current (current per unit width) is J0 at x = 0 and vanishes at x = Ls; V is the layer's voltage relative to the metal. Assumed are linear response, elastic isotropic scattering (time ts) and elastic escape into the metal (time ta, equal rates both ways). vv is the Fermi speed, D = vv²·ts/2 the diffusivity. In the diffusive limit, Rs is the sheet resistance under the metal, LT the transfer length and Rs·LT² the specific contact resistivity. Without that limit, the Boltzmann equation gives a decay length λ with vv²/λ² = (1/ts + 1/ta)² − 1/ts². p1 and p2 are occupations of equal-energy layer and metal states. For a parabolic band, mm is the effective mass, gg the degeneracy and en the kinetic energy; hb is ħ.
-/

open Real

namespace CurrentTransferBetweenAMetalAnd

/-- For a parabolic band, the number of states per unit area below the energy en is gg·k²/(4π) with k² = 2·mm·en/hb². Its derivative with respect to en, the density of states, is the constant gg·mm/(2π·hb²). -/
theorem parabolic_band_density_of_states (mm hb gg en : ℝ) (hmm : 0 < mm) (hhb : 0 < hb) (hgg : 0 < gg) (hen : 0 < en) :
    deriv (fun en ↦ gg * (2 * mm * en / hb ^ 2) / (4 * π)) en = gg * mm / (2 * π * hb ^ 2) := by
  have hder : HasDerivAt (fun en ↦ gg * (2 * mm * en / hb ^ 2) / (4 * π)) _ en :=
    ((((hasDerivAt_id' _).const_mul (2 * mm)).div_const (hb ^ 2)).const_mul gg).div_const (4 * π)
  rw [hder.deriv]
  ring

/-- The occupation factor for transitions from layer to metal, p1·(1 − p2), minus that for the reverse transitions, p2·(1 − p1), equals the difference of occupations p1 − p2. -/
theorem pauli_blocking_cancels_in_net_exchange (p1 p2 : ℝ) (hp1 : 0 < p1) (hp2 : 0 < p2) :
    p1 * (1 - p2) - p2 * (1 - p1) = p1 - p2 := by
  ring

/-- For the voltage profile V(x) = J0·Rs·LT·cosh((Ls − x)/LT)/sinh(Ls/LT), the sheet current −(dV/dx)/Rs given by Ohm's law equals J0·sinh((Ls − x)/LT)/sinh(Ls/LT). -/
theorem sheet_current_from_voltage_profile (x Ls LT J0 Rs : ℝ) (hx : 0 < x) (hLs : 0 < Ls) (hLT : 0 < LT) (hJ0 : 0 < J0)
    (hRs : 0 < Rs) :
    (-deriv (fun x ↦ J0 * Rs * LT * cosh ((Ls - x) / LT) / sinh (Ls / LT)) x) / Rs = J0 * sinh ((Ls - x) / LT) / sinh (Ls / LT) := by
  have hder : HasDerivAt (fun x ↦ J0 * Rs * LT * cosh ((Ls - x) / LT) / sinh (Ls / LT)) _ x :=
    ((((hasDerivAt_id' _).const_sub Ls).div_const LT).cosh.const_mul (J0 * Rs * LT)).div_const (sinh (Ls / LT))
  rw [hder.deriv]
  field_simp

/-- The profiles J(x) = J0·sinh((Ls − x)/LT)/sinh(Ls/LT) and V(x) = J0·Rs·LT·cosh((Ls − x)/LT)/sinh(Ls/LT) satisfy dJ/dx = −V/(Rs·LT²): the sheet current lost per unit length equals the current per unit area passing into the metal. -/
theorem current_and_voltage_profiles_conserve_charge (x Ls LT J0 Rs : ℝ) (hx : 0 < x) (hLs : 0 < Ls) (hLT : 0 < LT) (hJ0 : 0 < J0)
    (hRs : 0 < Rs) :
    deriv (fun x ↦ J0 * sinh ((Ls - x) / LT) / sinh (Ls / LT)) x = (-(J0 * Rs * LT * cosh ((Ls - x) / LT) / sinh (Ls / LT))) / (Rs * LT ^ 2) := by
  have hder : HasDerivAt (fun x ↦ J0 * sinh ((Ls - x) / LT) / sinh (Ls / LT)) _ x :=
    ((((hasDerivAt_id' _).const_sub Ls).div_const LT).sinh.const_mul J0).div_const (sinh (Ls / LT))
  rw [hder.deriv]
  field_simp

/-- The voltage profile at the edge x = 0 divided by J0, which is the contact resistance times the contact width, equals Rs·LT/tanh(Ls/LT). -/
theorem contact_resistance_times_width_coth_form (Ls LT Rs : ℝ) (hLs : 0 < Ls) (hLT : 0 < LT) (hRs : 0 < Rs) :
    Rs * LT * cosh ((Ls - 0) / LT) / sinh (Ls / LT) = Rs * LT / tanh (Ls / LT) := by
  simp only [Real.sinh_eq, Real.cosh_eq, Real.tanh_eq_sinh_div_cosh]
  field_simp
  ring

/-- The expression vv²/((1/ts + 1/ta)² − 1/ts²) for the squared kinetic decay length equals D·ta/(1 + ts/(2·ta)), with D = vv²·ts/2. -/
theorem kinetic_decay_length_squared_in_terms_of_diffusivity (ta ts vv : ℝ) (hta : 0 < ta) (hts : 0 < ts) (hvv : 0 < vv)
    (hne : (1 / ts + 1 / ta) ^ 2 - 1 / ts ^ 2 ≠ 0) :
    vv ^ 2 / ((1 / ts + 1 / ta) ^ 2 - 1 / ts ^ 2) = vv ^ 2 * ts / 2 * ta / (1 + ts / (2 * ta)) := by
  grind

end CurrentTransferBetweenAMetalAnd
